import Mathlib

/-!
# Algebra of the Gurzhi scaling law for the optical relaxation rate of a Fermi liquid

Electrons in one inversion-symmetric band scatter through an on-site repulsion Us, treated to second order. Fermi-level quantities are taken as constant, and the frequency ω far exceeds the relaxation rate.

All variables are positive: hb = ħ, Om = ħω, th = k_BT; gs is the density of states per cell and spin; us² is the Fermi-surface average of v_x²; rho1 and rhov are Fermi-level collision densities weighted by 1 and by the squared change of total x-velocity. The Drude weight is D = 2e²·gs·us²/v_c, with cell volume v_c.

For a parabolic hole band on a square lattice, al is the lattice constant, mm the mass and kf the Fermi wavenumber. Ya and Yb are 4π⁴kf² times the probability density of k₁+k₂−k₃−k₄ (independent Fermi-circle points) at the shortest and the diagonal reciprocal vectors, respectively.

The physical expressions are inputs; the theorems check the algebra.
-/

open Real

namespace AlgebraOfTheGurzhiScalingLaw

/-- With ω = Om/hb and Re σ = π·e²·Us²·rhov/(v_c·ω·Om²) · Om·(Om² + 4π²th²)/6, the optical rate ω²·Re σ/D, written with e²/v_c cancelled, equals B·(Om² + (2π·th)²)/hb, where B = π·Us²·rhov/(12·gs·us²). -/
theorem optical_rate_expression_has_gurzhi_form (Om th Us gs us rhov hb : ℝ) (hOm : 0 < Om) (hth : 0 < th) (hUs : 0 < Us) (hgs : 0 < gs)
    (hus : 0 < us) (hrhov : 0 < rhov) (hhb : 0 < hb) :
    (Om / hb) ^ 2 * π * Us ^ 2 * rhov / (Om / hb * Om ^ 2) * Om * (Om ^ 2 + 4 * π ^ 2 * th ^ 2) / 6 / (2 * gs * us ^ 2) = π * Us ^ 2 * rhov / (12 * gs * us ^ 2) * (Om ^ 2 + (2 * π * th) ^ 2) / hb := by
  field_simp
  ring

/-- The prefactor B = π·Us²·rhov/(12·gs·us²) equals Λ·A/3. Here A = π·Us²·rho1/gs is the coefficient of the quasiparticle decay rate, and Λ = rhov/(4·us²·rho1) is the mean square change of total x-velocity in a collision, in units of 4·us². -/
theorem gurzhi_prefactor_from_quasiparticle_coefficient (Us gs us rho1 rhov : ℝ) (hUs : 0 < Us) (hgs : 0 < gs) (hus : 0 < us) (hrho1 : 0 < rho1)
    (hrhov : 0 < rhov) :
    rhov / (4 * us ^ 2 * rho1) * (π * Us ^ 2 * rho1 / gs) / 3 = π * Us ^ 2 * rhov / (12 * gs * us ^ 2) := by
  field_simp
  ring

/-- Inserting us² = hb²·kf²/(2·mm²) and the square-lattice umklapp expression for rhov, with two shortest and four diagonal reciprocal vectors, into B = π·Us²·rhov/(12·gs·us²) gives (π/3)·Us²·gs³·(Ya + 2·Yb)/(π²ν²). Here ν = kf²·al²/(2π) is the number of holes per cell. -/
theorem gurzhi_prefactor_for_square_lattice_umklapp (Us gs hb kf al mm Ya Yb : ℝ) (hUs : 0 < Us) (hgs : 0 < gs) (hhb : 0 < hb) (hkf : 0 < kf)
    (hal : 0 < al) (hmm : 0 < mm) (hYa : 0 < Ya) (hYb : 0 < Yb) :
    π * Us ^ 2 * gs ^ 4 * (2 * π / al) ^ 2 * (2 * π * hb / (al * mm)) ^ 2 * (2 * Ya + 4 * Yb) / (4 * π ^ 4 * kf ^ 2) / (12 * gs * hb ^ 2 * kf ^ 2 / (2 * mm ^ 2)) = π / 3 * Us ^ 2 * gs ^ 3 * (Ya + 2 * Yb) / (π ^ 2 * (kf ^ 2 * al ^ 2 / (2 * π)) ^ 2) := by
  field_simp
  ring

end AlgebraOfTheGurzhiScalingLaw
